import Mathlib

/-!
# Best gas column for a charge-exchange neutral-beam source

A steady ion beam crosses a gas cell; x is the gas column (atoms per area). Collisions are independent, with constant cross sections. Charge exchange (cross section u) turns ions into fast atoms; scattering (cross section v) removes these atoms for good. Ions are not otherwise lost, and atoms are not re-ionised. Per entering ion, the surviving ion fraction is Ion = exp(−ux), the useful neutral fraction is Nf = u(exp(−ux) − exp(−vx))/(v − u) for v ≠ u, and the scattered fraction is 1 − Ion − Nf.

Nf peaks at the column ln(v/u)/(v − u). With r = v/u, tr is u times this column, and the logarithm of the peak height is −r ln r/(r − 1).

In a two-state comparison model, Ntwo is the neutral fraction, and u and v are the cross sections into and out of the neutral state.
-/

open Real

namespace BestGasColumnForACharge

/-- In the two-state model, the neutral fraction Ntwo = u(1 − exp(−(u + v)x))/(u + v) satisfies dNtwo/dx = u(1 − Ntwo) − v·Ntwo. -/
theorem two_state_neutral_fraction_satisfies_rate_equation (x u v Ntwo : ℝ) (hx : 0 < x) (hu : 0 < u) (hv : 0 < v)
    (eNtwo : Ntwo = u * (1 - exp ((-(u + v)) * x)) / (u + v)) :
    deriv (fun x ↦ u * (1 - exp ((-(u + v)) * x)) / (u + v)) x = u * (1 - Ntwo) - v * Ntwo := by
  subst eNtwo
  have hder : HasDerivAt (fun x ↦ u * (1 - exp ((-(u + v)) * x)) / (u + v)) _ x :=
    ((((hasDerivAt_id' _).const_mul (-(u + v))).exp.const_sub 1).const_mul u).div_const (u + v)
  rw [hder.deriv]
  field_simp
  ring

/-- For v ≠ u, the derivative of the neutral fraction with respect to the column is production by charge exchange minus loss by scattering: dNf/dx = u·Ion − v·Nf. -/
theorem neutral_fraction_satisfies_rate_equation (x u v Ion Nf : ℝ) (hx : 0 < x) (hu : 0 < u) (hv : 0 < v) (hne : v - u ≠ 0)
    (eIon : Ion = exp ((-u) * x))
    (eNf : Nf = u * (exp ((-u) * x) - exp ((-v) * x)) / (v - u)) :
    deriv (fun x ↦ u * (exp ((-u) * x) - exp ((-v) * x)) / (v - u)) x = u * Ion - v * Nf := by
  subst eNf eIon
  have hder : HasDerivAt (fun x ↦ u * (exp ((-u) * x) - exp ((-v) * x)) / (v - u)) _ x :=
    ((((hasDerivAt_id' _).const_mul (-u)).exp.fun_sub ((hasDerivAt_id' _).const_mul (-v)).exp).const_mul u).div_const (v - u)
  rw [hder.deriv]
  field_simp
  ring

/-- At zero column, the neutral fraction and the ion fraction add up to 1. -/
theorem neutral_and_ion_fractions_sum_to_one_at_entrance (u v : ℝ) (hu : 0 < u) (hv : 0 < v) (hne : v - u ≠ 0) :
    u * (exp ((-u) * 0) - exp ((-v) * 0)) / (v - u) + exp ((-u) * 0) = 1 := by
  norm_num

/-- For v ≠ u, the derivative of the scattered fraction 1 − Ion − Nf with respect to the column is v·Nf. -/
theorem scattered_fraction_satisfies_rate_equation (x u v Nf : ℝ) (hx : 0 < x) (hu : 0 < u) (hv : 0 < v) (hne : v - u ≠ 0)
    (eNf : Nf = u * (exp ((-u) * x) - exp ((-v) * x)) / (v - u)) :
    deriv (fun x ↦ 1 - exp ((-u) * x) - u * (exp ((-u) * x) - exp ((-v) * x)) / (v - u)) x = v * Nf := by
  subst eNf
  have hder : HasDerivAt (fun x ↦ 1 - exp ((-u) * x) - u * (exp ((-u) * x) - exp ((-v) * x)) / (v - u)) _ x :=
    (((hasDerivAt_id' _).const_mul (-u)).exp.const_sub 1).fun_sub (((((hasDerivAt_id' _).const_mul (-u)).exp.fun_sub ((hasDerivAt_id' _).const_mul (-v)).exp).const_mul u).div_const (v - u))
  rw [hder.deriv]
  field_simp
  ring

/-- For v = r·u with r ≠ 1, the column ln(v/u)/(v − u), multiplied by the charge-exchange cross section u, equals tr = ln r/(r − 1). -/
theorem scaled_best_column_in_terms_of_cross_section_ratio (u r tr : ℝ) (hu : 0 < u) (hr : 0 < r) (hne : r - 1 ≠ 0) (hne1 : r * u - u ≠ 0)
    (etr : tr = log r / (r - 1)) :
    u * (log (r * u / u) / (r * u - u)) = tr := by
  subst etr
  field_simp

/-- For positive r ≠ 1, the logarithm of the peak neutral fraction, −r ln r/(r − 1), has the derivative −(r − 1 − ln r)/(r − 1)² with respect to r. -/
theorem derivative_of_log_peak_height_in_cross_section_ratio (r : ℝ) (hr : 0 < r) (hne : r - 1 ≠ 0) (hne1 : (r - 1) ^ 2 ≠ 0) :
    deriv (fun r ↦ (-r) * log r / (r - 1)) r = (-(r - 1 - log r)) / (r - 1) ^ 2 := by
  have hder : HasDerivAt (fun r ↦ (-r) * log r / (r - 1)) _ r :=
    ((hasDerivAt_id' _).fun_neg.fun_mul ((hasDerivAt_id' _).log (by positivity))).fun_div ((hasDerivAt_id' _).sub_const 1) hne
  rw [hder.deriv]
  field_simp
  ring

end BestGasColumnForACharge
